import Mathlib

/-!
# Kinetic energy and reduced masses for a K atom colliding with a KRb molecule

A ⁴⁰K atom collides with a ⁴⁰K⁸⁷Rb molecule. The three atoms are treated nonrelativistically in the centre-of-mass frame, so the momentum of Rb is minus the sum of the two K momenta. In the theorems, ma is the mass of each K atom and mb is the mass of the Rb atom. The symbols k1 and k2 are the magnitudes of the momenta of the two K atoms, and cs is the cosine of the angle between these momenta. The masses and magnitudes are assumed positive, while cs enters as an arbitrary real number. The comments use the K–Rb reduced mass μ = ma·mb/(ma + mb) and the mass ratio η = ma/(ma + mb). The reduced mass of a K atom and a KRb molecule is ma·(ma + mb)/(2·ma + mb). Both theorems are algebraic identities.
-/

open Real

namespace KineticEnergyAndReducedMassesFor

/-- In the centre-of-mass frame, the kinetic energies of the two K atoms and the Rb atom add up to (k1² + k2² + 2η·k1·k2·cs)/(2μ). -/
theorem kinetic_energy_in_terms_of_reduced_mass_and_mass_ratio (ma mb k1 k2 cs : ℝ) (hma : 0 < ma) (hmb : 0 < mb) (hk1 : 0 < k1) (hk2 : 0 < k2) :
    k1 ^ 2 / (2 * ma) + k2 ^ 2 / (2 * ma) + (k1 ^ 2 + k2 ^ 2 + 2 * k1 * k2 * cs) / (2 * mb) = (k1 ^ 2 + k2 ^ 2 + 2 * ma / (ma + mb) * k1 * k2 * cs) * (ma + mb) / (2 * ma * mb) := by
  field_simp
  ring

/-- The K–Rb reduced mass μ divided by the reduced mass of a K atom and a KRb molecule equals 1 − η². -/
theorem pair_over_atom_molecule_reduced_mass_eq_one_sub_mass_ratio_sq (ma mb : ℝ) (hma : 0 < ma) (hmb : 0 < mb) :
    ma * mb / (ma + mb) / (ma * (ma + mb) / (2 * ma + mb)) = 1 - (ma / (ma + mb)) ^ 2 := by
  field_simp
  ring

end KineticEnergyAndReducedMassesFor
